import Mathlib

/-!
# Occupancy of a two-state oxide defect under alternating stress and relaxation

A gate-oxide defect is either empty or charged with a hole; its occupancy is the probability of being charged. The gate signal has period T, with stress for the fraction D (the duty) and relaxation for the rest. During stress an empty defect captures at rate 1/tc, without emission. During relaxation a charged defect emits at rate 1/te, without capture. The times tc and te are positive constants, and switching is instantaneous and preserves the state.

Here t is the time since the start of a phase and f0 the occupancy at that start. The scaled phase lengths are a = DT/tc and b = (1 − D)T/te. In the periodic cycle, the end-of-stress occupancy is P = (1 − exp(−a − b))⁻¹(1 − exp(−a)), and its short-period limit is a/(a + b). These two expressions are taken as given.
-/

open Real

namespace OccupancyOfATwoStateOxide

/-- The occupancy during stress, f(t) = 1 − (1 − f0)·exp(−t/tc), has the time derivative (1 − f0)·exp(−t/tc)/tc, which is the empty probability 1 − f(t) divided by tc. -/
theorem stress_occupancy_time_derivative (t tc f0 : ℝ) (ht : 0 < t) (htc : 0 < tc) (hf0 : 0 < f0) :
    deriv (fun t ↦ 1 - (1 - f0) * exp ((-t) / tc)) t = (1 - f0) * exp ((-t) / tc) / tc := by
  have hder : HasDerivAt (fun t ↦ 1 - (1 - f0) * exp ((-t) / tc)) _ t :=
    (((hasDerivAt_id' _).fun_neg.div_const tc).exp.const_mul (1 - f0)).const_sub 1
  rw [hder.deriv]
  ring

/-- The occupancy during relaxation, f(t) = f0·exp(−t/te), has the time derivative −f0·exp(−t/te)/te, which is −f(t)/te. -/
theorem relaxation_occupancy_time_derivative (t te f0 : ℝ) (ht : 0 < t) (hte : 0 < te) (hf0 : 0 < f0) :
    deriv (fun t ↦ f0 * exp ((-t) / te)) t = (-f0) * exp ((-t) / te) / te := by
  have hder : HasDerivAt (fun t ↦ f0 * exp ((-t) / te)) _ t :=
    ((hasDerivAt_id' _).fun_neg.div_const te).exp.const_mul f0
  rw [hder.deriv]
  ring

/-- The periodic occupancy at the end of relaxation, written as the end-of-stress occupancy P times exp(−b), equals (exp(a) − 1)/(exp(a + b) − 1). -/
theorem end_of_relaxation_occupancy_closed_form (a b : ℝ) (ha : 0 < a) (hb : 0 < b) (hne : 1 - exp ((-a) - b) ≠ 0)
    (hne1 : exp (a + b) - 1 ≠ 0) :
    (1 - exp (-a)) / (1 - exp ((-a) - b)) * exp (-b) = (exp a - 1) / (exp (a + b) - 1) := by
  simp only [Real.exp_add, Real.exp_sub, Real.exp_neg]
  field_simp

/-- The short-period occupancy, written as the duty-weighted capture rate D/tc divided by the sum of the duty-weighted rates D/tc + (1 − D)/te, equals D·te/(D·te + (1 − D)·tc), provided both denominators are nonzero. -/
theorem short_period_occupancy_in_terms_of_time_constants (tc te D : ℝ) (htc : 0 < tc) (hte : 0 < te) (hD : 0 < D)
    (hne : D / tc + (1 - D) / te ≠ 0) (hne1 : D * te + (1 - D) * tc ≠ 0) :
    D / tc / (D / tc + (1 - D) / te) = D * te / (D * te + (1 - D) * tc) := by
  field_simp

end OccupancyOfATwoStateOxide
